import Mathlib

/-!
# Angular factors in magnetic neutron diffraction

Neutrons scatter from the magnetisation component perpendicular to the scattering vector Q. For collinear moments this gives the intensity a factor sin²α, with α the angle between Q and the moment axis.

For a point dipole, x is |Q| times the distance from the dipole, j2 is the spherical Bessel function j₂(x), and u is the cosine of the angle between Q and the moment.

For a crystal, g1, g2, g3 are the Cartesian components of a reflection's reciprocal-lattice vector, and u1, u2, u3 those of a vector along the moment axis; gg and uu are their squared lengths. Each of c1, c2, c3 and t4 sums the squared scalar products of the axis vector with four equivalent reflections. zeta4 is g3²/gg, and ph is the tilt of the moments from the tetragonal c axis.
-/

open Real

namespace AngularFactorsInMagneticNeutronDiffraction

/-- For x > 0, the derivative of −j₁(x)/x with respect to x is j₂(x)/x, where j₁ and j₂ are spherical Bessel functions. -/
theorem deriv_neg_j1_div_x_eq_j2_div_x (x j2 : ℝ) (hx : 0 < x) (ej2 : j2 = (3 / x ^ 3 - 1 / x) * sin x - 3 * cos x / x ^ 2) :
    deriv (fun x ↦ (-(sin x / x ^ 2 - cos x / x)) / x) x = j2 / x := by
  subst ej2
  have hder : HasDerivAt (fun x ↦ (-(sin x / x ^ 2 - cos x / x)) / x) _ x :=
    (((hasDerivAt_id' _).sin.fun_div ((hasDerivAt_id' _).fun_pow 2) (by positivity)).fun_sub ((hasDerivAt_id' _).cos.fun_div (hasDerivAt_id' _) (by positivity))).fun_neg.fun_div (hasDerivAt_id' _) (by positivity)
  rw [hder.deriv]
  field_simp
  ring

/-- In the Fourier-transformed field of a point dipole along its moment, in units of μ₀ times the moment, the contact term 2/3 and the dipolar term −(2/3)P₂(u) add up to 1 − u². Here the cosine u is positive. -/
theorem contact_add_dipolar_eq_one_sub_cos_sq (u : ℝ) (hu : 0 < u) :
    2 / 3 - 2 / 3 * (3 * u ^ 2 - 1) / 2 = 1 - u ^ 2 := by
  ring

/-- For a reflection and a moment axis whose components are all positive, sin²α averages to 2/3 over the twelve reflections obtained by cyclic permutations of the reflection's components and sign changes of pairs of them. -/
theorem cubic_average_sin_sq_eq_two_thirds_of_pos (g1 g2 g3 u1 u2 u3 c1 c2 c3 gg uu : ℝ) (hg1 : 0 < g1) (hg2 : 0 < g2) (hg3 : 0 < g3)
    (hu1 : 0 < u1) (hu2 : 0 < u2) (hu3 : 0 < u3)
    (ec1 : c1 = (g1 * u1 + g2 * u2 + g3 * u3) ^ 2 + (g1 * u1 - g2 * u2 - g3 * u3) ^ 2 + ((-g1) * u1 + g2 * u2 - g3 * u3) ^ 2 + ((-g1) * u1 - g2 * u2 + g3 * u3) ^ 2)
    (ec2 : c2 = (g2 * u1 + g3 * u2 + g1 * u3) ^ 2 + (g2 * u1 - g3 * u2 - g1 * u3) ^ 2 + ((-g2) * u1 + g3 * u2 - g1 * u3) ^ 2 + ((-g2) * u1 - g3 * u2 + g1 * u3) ^ 2)
    (ec3 : c3 = (g3 * u1 + g1 * u2 + g2 * u3) ^ 2 + (g3 * u1 - g1 * u2 - g2 * u3) ^ 2 + ((-g3) * u1 + g1 * u2 - g2 * u3) ^ 2 + ((-g3) * u1 - g1 * u2 + g2 * u3) ^ 2)
    (egg : gg = g1 ^ 2 + g2 ^ 2 + g3 ^ 2) (euu : uu = u1 ^ 2 + u2 ^ 2 + u3 ^ 2) :
    1 - (c1 + c2 + c3) / (12 * gg * uu) = 2 / 3 := by
  subst euu egg ec3 ec2 ec1
  field_simp
  ring

/-- For a reflection and a moment axis whose components are all positive, the average of sin²α over the four reflections related by fourfold rotation about c is 1 − ζ cos²φ − ½(1 − ζ) sin²φ. Here ζ is zeta4 and φ is the angle between the moment axis and c. -/
theorem tetragonal_average_sin_sq_of_pos (g1 g2 g3 u1 u2 u3 gg t4 uu zeta4 : ℝ) (hg1 : 0 < g1) (hg2 : 0 < g2) (hg3 : 0 < g3)
    (hu1 : 0 < u1) (hu2 : 0 < u2) (hu3 : 0 < u3) (egg : gg = g1 ^ 2 + g2 ^ 2 + g3 ^ 2)
    (et4 : t4 = (g1 * u1 + g2 * u2 + g3 * u3) ^ 2 + ((-g2) * u1 + g1 * u2 + g3 * u3) ^ 2 + ((-g1) * u1 - g2 * u2 + g3 * u3) ^ 2 + (g2 * u1 - g1 * u2 + g3 * u3) ^ 2)
    (euu : uu = u1 ^ 2 + u2 ^ 2 + u3 ^ 2) (ezeta4 : zeta4 = g3 ^ 2 / gg) :
    1 - t4 / (4 * gg * uu) = 1 - zeta4 * u3 ^ 2 / uu - (1 - zeta4) / 2 * (u1 ^ 2 + u2 ^ 2) / uu := by
  subst ezeta4 euu et4 egg
  field_simp
  ring

/-- The {100} factor 1 − ½ sin²(ph) and the {001} factor sin²(ph), weighted by their 4 and 2 reflections, average to 2/3 for every tilt ph. -/
theorem merged_100_001_average_eq_two_thirds (ph : ℝ) :
    (4 * (1 - (sin ph) ^ 2 / 2) + 2 * (sin ph) ^ 2) / 6 = 2 / 3 := by
  ring

end AngularFactorsInMagneticNeutronDiffraction
